import Mathlib

/-!
# Thermal boundary conductance with local and emitted temperatures

Heat crosses an interface between two solids, a and b. On each side the carriers have a single speed v and a constant volumetric heat capacity C. Those arriving at the interface, at the emitted temperature of their side, and those leaving it are each isotropic over their hemisphere. The local temperature of a side is that of equilibrium carriers with the energy density present beside the interface.

ma and mb are the fluxes per area and per kelvin carried by one hemisphere of carriers, C·v/4 on each side. t is the fraction of incident energy transmitted from a to b. No net flux at equal emitted temperatures makes the fraction from b to a equal to t·ma/mb. The net flux per area divided by the difference in emitted temperatures is ma·t; divided by the difference in local temperatures, it is the local conductance Gs = ma·t/(1 − (t + t·ma/mb)/2).
-/

open Real

namespace ThermalBoundaryConductanceWithLocalAnd

/-- The thermal boundary resistance defined with local temperatures, 1/Gs, equals the one defined with emitted temperatures, 1/(ma·t), minus half the sum of 1/ma and 1/mb. -/
theorem local_resistance_eq_emitted_resistance_sub (t ma mb Gs : ℝ) (ht : 0 < t) (hma : 0 < ma) (hmb : 0 < mb)
    (hne : 1 - (t + t * ma / mb) / 2 ≠ 0) (hne1 : Gs ≠ 0)
    (eGs : Gs = ma * t / (1 - (t + t * ma / mb) / 2)) :
    1 / Gs = 1 / (ma * t) - (1 / ma + 1 / mb) / 2 := by
  subst eGs
  field_simp

/-- With t and ma held fixed, the derivative of the local conductance with respect to mb is −Gs²/(2·mb²). -/
theorem deriv_local_conductance_wrt_mb (t ma mb Gs : ℝ) (ht : 0 < t) (hma : 0 < ma) (hmb : 0 < mb)
    (hne : 1 - (t + t * ma / mb) / 2 ≠ 0) (eGs : Gs = ma * t / (1 - (t + t * ma / mb) / 2)) :
    deriv (fun mb ↦ ma * t / (1 - (t + t * ma / mb) / 2)) mb = (-Gs ^ 2) / (2 * mb ^ 2) := by
  subst eGs
  have hder : HasDerivAt (fun mb ↦ ma * t / (1 - (t + t * ma / mb) / 2)) _ mb :=
    (hasDerivAt_const _ (ma * t)).fun_div (((((hasDerivAt_const _ (t * ma)).fun_div (hasDerivAt_id' _) (by positivity)).const_add t).div_const 2).const_sub 1) hne
  rw [hder.deriv]
  field_simp
  ring

/-- For the transmission of the diffuse mismatch model, t = mb/(ma + mb), the local conductance is 2·ma·mb/(ma + mb). -/
theorem local_conductance_of_diffuse_mismatch_transmission (ma mb : ℝ) (hma : 0 < ma) (hmb : 0 < mb)
    (hne : 1 - (mb / (ma + mb) + mb / (ma + mb) * ma / mb) / 2 ≠ 0) :
    ma * (mb / (ma + mb)) / (1 - (mb / (ma + mb) + mb / (ma + mb) * ma / mb) / 2) = 2 * ma * mb / (ma + mb) := by
  grind

end ThermalBoundaryConductanceWithLocalAnd
